import Mathlib

/-!
# Transition energy of a spherical quantum dot as a function of its radius

An electron and a hole are confined in a spherical semiconductor dot of radius rad with an impenetrable wall. Both have isotropic parabolic bands, with reduced mass μ. Their Coulomb attraction is taken to first order and screened by one dielectric constant ε inside and outside the dot. The bulk gap E_g does not depend on rad, and the transition energy E satisfies E − E_g = a/rad² − b/rad.

The confinement energy of the pair is a/rad², with a = ħ²χ²/(2μ), where χ is the first positive zero of the spherical Bessel function of the envelopes (χ = π for 1S). The size of the Coulomb attraction is b/rad, with b = B·e²/(4πε₀ε), where the pure number B is the mean of rad divided by the electron-hole distance.
-/

open Real

namespace TransitionEnergyOfASphericalQuantum

/-- The derivative of the transition energy with respect to the dot radius is minus the difference between twice the confinement energy and the size of the Coulomb attraction, divided by the radius. -/
theorem deriv_transition_energy_wrt_radius (a b rad : ℝ) (ha : 0 < a) (hb : 0 < b) (hrad : 0 < rad) :
    deriv (fun rad ↦ a / rad ^ 2 - b / rad) rad = (-(2 * a / rad ^ 2 - b / rad)) / rad := by
  have hder : HasDerivAt (fun rad ↦ a / rad ^ 2 - b / rad) _ rad :=
    ((hasDerivAt_const _ a).fun_div ((hasDerivAt_id' _).fun_pow 2) (by positivity)).fun_sub ((hasDerivAt_const _ b).fun_div (hasDerivAt_id' _) (by positivity))
  rw [hder.deriv]
  field_simp
  ring

/-- At the transition energy E of a dot of radius rad, the discriminant b² + 4a(E − E_g) of the quadratic equation for the inverse radius equals the square of 2a/rad − b. -/
theorem discriminant_at_transition_energy_eq_sq (a b rad : ℝ) (ha : 0 < a) (hb : 0 < b) (hrad : 0 < rad) :
    b ^ 2 + 4 * a * (a / rad ^ 2 - b / rad) = (2 * a / rad - b) ^ 2 := by
  ring

end TransitionEnergyOfASphericalQuantum
